import Mathlib

/-!
# Line shape and width scale of the dynamic structure factor of a simple liquid

A classical liquid with exponentially decaying memory (decay time τ) has dynamic structure factor S(k,ω) ∝ 1/[ω²τ²(ω²−ωₗ²)²+(ω²−ω₀²)²]. Here ω₀²=k²k_BT/(mS(k)) and ωₗ² are the second-to-zeroth and fourth-to-second frequency moment ratios, and m is the atomic mass. The central line's width scale is Γ=ω₀²/(ωₗ²τ). Define y=ω/Γ, ε=ω₀²/ωₗ², a=ωₗτ and D(y)=S(k,0)/S(k,ω). The leading relative quantum correction to the second moment is δ=(ħωₗ/(k_BT))²/12.

The letters p, r, t are positive, with these meanings.

In line_denominator_in_reduced_variables: p=ω₀², r=ωₗ², t=τ.

In the logarithmic derivatives: t=T is the temperature, p=k²k_B/m, and r is the force part of ωₗ², proportional to the stiffness κ and assumed independent of temperature. Thus ωₗ²=3pt+r, with kinetic fraction φ=3pt/(3pt+r). At fixed k, m, τ and S(k), Γ ∝ t/(3pt+r) and δ ∝ (3pt+r)/t².

In line_denominator_as_polynomial: p=ε, r=a².
-/

open Real

namespace LineShapeAndWidthScaleOf

/-- At ω = yΓ with y > 0, the denominator ω²τ²(ω²−ωₗ²)² + (ω²−ω₀²)² divided by ω₀⁴ equals y²(1 − ε²y²/a²)² + (1 − εy²/a²)², which is D(y). -/
theorem line_denominator_in_reduced_variables (y p r t : ℝ) (hy : 0 < y) (hp : 0 < p) (hr : 0 < r) (ht : 0 < t) :
    ((y * p / (r * t)) ^ 2 * t ^ 2 * ((y * p / (r * t)) ^ 2 - r) ^ 2 + ((y * p / (r * t)) ^ 2 - p) ^ 2) / p ^ 2 = y ^ 2 * (1 - (p / r) ^ 2 * y ^ 2 / (r * t ^ 2)) ^ 2 + (1 - p / r * y ^ 2 / (r * t ^ 2)) ^ 2 := by
  field_simp
  ring

/-- At fixed p and r, the derivative of ln[t/(3pt+r)] with respect to ln t is 1 − φ. In the model this is ∂ln Γ/∂ln T at fixed stiffness, k, m, τ and S(k). -/
theorem width_scale_log_derivative_in_temperature (p r t : ℝ) (hp : 0 < p) (hr : 0 < r) (ht : 0 < t) :
    t * deriv (fun t ↦ log (t / (3 * p * t + r))) t = 1 - 3 * p * t / (3 * p * t + r) := by
  have hder : HasDerivAt (fun t ↦ log (t / (3 * p * t + r))) _ t :=
    ((hasDerivAt_id' _).fun_div (((hasDerivAt_id' _).const_mul (3 * p)).add_const r) (by positivity)).log (by positivity)
  rw [hder.deriv]
  field_simp

/-- At fixed p and t, the derivative of ln[t/(3pt+r)] with respect to ln r is −(1 − φ). In the model this is ∂ln Γ/∂ln κ at fixed T, k, m, τ and S(k). -/
theorem width_scale_log_derivative_in_stiffness (p r t : ℝ) (hp : 0 < p) (hr : 0 < r) (ht : 0 < t) :
    r * deriv (fun r ↦ log (t / (3 * p * t + r))) r = -(1 - 3 * p * t / (3 * p * t + r)) := by
  have hder : HasDerivAt (fun r ↦ log (t / (3 * p * t + r))) _ r :=
    ((hasDerivAt_const _ t).fun_div ((hasDerivAt_id' _).const_add (3 * p * t)) (by positivity)).log (by positivity)
  rw [hder.deriv]
  field_simp
  ring

/-- At fixed p and r, the derivative of ln[(3pt+r)/t²] with respect to ln t is −(2 − φ). In the model this is ∂ln δ/∂ln T at fixed stiffness, k and m. -/
theorem quantum_correction_log_derivative_in_temperature (p r t : ℝ) (hp : 0 < p) (hr : 0 < r) (ht : 0 < t) :
    t * deriv (fun t ↦ log ((3 * p * t + r) / t ^ 2)) t = -(2 - 3 * p * t / (3 * p * t + r)) := by
  have hder : HasDerivAt (fun t ↦ log ((3 * p * t + r) / t ^ 2)) _ t :=
    ((((hasDerivAt_id' _).const_mul (3 * p)).add_const r).fun_div ((hasDerivAt_id' _).fun_pow 2) (by positivity)).log (by positivity)
  rw [hder.deriv]
  field_simp
  ring

/-- For y > 0, the reduced denominator multiplies out to D(y) = 1 + (1 − 2ε/a²)y² + (ε²/a⁴ − 2ε²/a²)y⁴ + (ε⁴/a⁴)y⁶. -/
theorem line_denominator_as_polynomial (y p r : ℝ) (hy : 0 < y) (hp : 0 < p) (hr : 0 < r) :
    y ^ 2 * (1 - p ^ 2 * y ^ 2 / r) ^ 2 + (1 - p * y ^ 2 / r) ^ 2 = 1 + (1 - 2 * p / r) * y ^ 2 + (p ^ 2 / r ^ 2 - 2 * p ^ 2 / r) * y ^ 4 + p ^ 4 / r ^ 2 * y ^ 6 := by
  ring

end LineShapeAndWidthScaleOf
